import Mathlib

/-!
# Displacement, threshold voltage and channel density of a Schottky-gate HEMT

A polar barrier lies between a metal gate at x = 0 and GaN, which begins at x = d. The barrier has uniform permittivity ep and ionised donors of uniform number density N. Its interface with GaN carries the fixed net polarisation charge sg per area. The elementary charge is q. The Schottky barrier height as a voltage is phi, dE is the conduction-band edge of the barrier minus that of GaN at the interface (an energy), and Ph = phi − dE/q.

The displacement, taken along +x, leaves out the permanent polarisation and is zero just below the channel. At threshold the GaN band edge at the interface meets the channel Fermi level, and the channel is taken as empty. Above threshold its electrons are treated as a charge sheet at the interface, with their states at the band edge.
-/

open Real

namespace DisplacementThresholdVoltageAndChannelDensity

/-- At threshold, the derivative of the displacement in the barrier with respect to position is the donor charge density qN. -/
theorem deriv_displacement_eq_donor_charge_density (x d sg N q : ℝ) (hx : 0 < x) (hd : 0 < d) (hsg : 0 < sg) (hN : 0 < N) (hq : 0 < q) :
    deriv (fun x ↦ (-sg) - q * N * (d - x)) x = q * N := by
  have hder : HasDerivAt (fun x ↦ (-sg) - q * N * (d - x)) _ x :=
    (((hasDerivAt_id' _).const_sub d).const_mul (q * N)).const_sub (-sg)
  rw [hder.deriv]
  ring

/-- At threshold, the displacement on the barrier side of the interface is minus the polarisation charge per area. -/
theorem displacement_at_interface_eq_neg_polarisation_charge (d sg N q : ℝ) (hd : 0 < d) (hsg : 0 < sg) (hN : 0 < N) (hq : 0 < q) :
    (-sg) - q * N * (d - d) = -sg := by
  ring

/-- The derivative of the threshold voltage with respect to the barrier thickness equals the electric field in the barrier at the gate, taken at threshold. -/
theorem deriv_threshold_voltage_eq_field_at_gate (d sg N q ep phi dE : ℝ) (hd : 0 < d) (hsg : 0 < sg) (hN : 0 < N) (hq : 0 < q)
    (hep : 0 < ep) :
    deriv (fun d ↦ phi - dE / q - sg * d / ep - q * N * d ^ 2 / (2 * ep)) d = ((-sg) - q * N * (d - 0)) / ep := by
  have hder : HasDerivAt (fun d ↦ phi - dE / q - sg * d / ep - q * N * d ^ 2 / (2 * ep)) _ d :=
    ((((hasDerivAt_id' _).const_mul sg).div_const ep).const_sub (phi - dE / q)).fun_sub ((((hasDerivAt_id' _).fun_pow 2).const_mul (q * N)).div_const (2 * ep))
  rw [hder.deriv]
  ring

/-- For a threshold voltage that is not positive, the number of channel electrons per area at zero gate voltage is sg/q + N·d/2 − ep·Ph/(q·d). -/
theorem channel_density_at_zero_gate_voltage (d sg N q ep Ph : ℝ) (hd : 0 < d) (hsg : 0 < sg) (hN : 0 < N) (hq : 0 < q) (hep : 0 < ep)
    (hPh : 0 < Ph) :
    (-ep) * (Ph - sg * d / ep - q * N * d ^ 2 / (2 * ep)) / (q * d) = sg / q + N * d / 2 - ep * Ph / (q * d) := by
  field_simp
  ring

end DisplacementThresholdVoltageAndChannelDensity
